import Mathlib

/-!
# Error propagation through noisy three-input majority gates

A stored bit passes through a tree of nanomagnet gates. Each gate takes the majority of three independent inputs, each wrong with probability p, then independently flips the result with probability er (physically, 0<er<1/2). The vote is wrong with probability h(p) = 3p²−2p³, the output with probability F(p) = er+(1−2er)h(p).

Equivalently, each gate is reset to a fair coin toss with probability 2er. With resets and coins frozen, a signal is live if it reproduces either value of the stored bit; otherwise it is stuck at 0 or 1, with equal probability. An input is live with probability q = 1−2p, and g = 3(1−2er)/2 is the gain.

In a variant, the flip probability is eu for unanimous inputs and es for split inputs. The theorems are algebraic identities for this model's expressions.
-/

open Real

namespace ErrorPropagationThroughNoisyThreeInput

/-- The change in error probability made by a noiseless majority vote, h(p) − p, equals −p(1 − p)(1 − 2p). -/
theorem majority_vote_error_change_factored (p : ℝ) (hp : 0 < p) :
    3 * p ^ 2 - 2 * p ^ 3 - p = (-p) * (1 - p) * (1 - 2 * p) := by
  ring

/-- The change in error probability across one noisy gate, F(p) − p, equals (1 − 2p)[er − (1 − 2er)p(1 − p)]. -/
theorem noisy_gate_error_change_factored (p er : ℝ) (hp : 0 < p) (her : 0 < er) :
    er + (1 - 2 * er) * (3 * p ^ 2 - 2 * p ^ 3) - p = (1 - 2 * p) * (er - (1 - 2 * er) * p * (1 - p)) := by
  ring

/-- For positive er ≠ 1/2, the value p* = [1 − √((1 − 6er)/(1 − 2er))]/2 satisfies F(p*) = p*. Where the radicand is negative, Lean's square root is 0 and p* is 1/2. -/
theorem closed_form_error_level_is_fixed_point (er : ℝ) (her : 0 < er) (hne : 1 - 2 * er ≠ 0) :
    er + (1 - 2 * er) * (3 * ((1 - √((1 - 6 * er) / (1 - 2 * er))) / 2) ^ 2 - 2 * ((1 - √((1 - 6 * er) / (1 - 2 * er))) / 2) ^ 3) = (1 - √((1 - 6 * er) / (1 - 2 * er))) / 2 := by
  grind

/-- The probabilities of three live inputs, of two live inputs and one stuck, and of one live input with two stuck at opposite values add up to (3q − q³)/2. -/
theorem sum_of_live_vote_probabilities (q : ℝ) (hq : 0 < q) :
    q ^ 3 + 3 * q ^ 2 * (1 - q) + 3 * q * (1 - q) ^ 2 / 2 = (3 * q - q ^ 3) / 2 := by
  ring

/-- At q = 1 − 2p, the probability (3q − q³)/2 of a live vote equals 1 − 2h(p). -/
theorem live_vote_probability_eq_one_sub_twice_vote_error (p : ℝ) (hp : 0 < p) :
    (3 * (1 - 2 * p) - (1 - 2 * p) ^ 3) / 2 = 1 - 2 * (3 * p ^ 2 - 2 * p ^ 3) := by
  ring

/-- At q = 1 − 2p, the live probability q′ = gq(1 − q²/3) after one gate gives an error probability (1 − q′)/2 equal to F(p). -/
theorem live_recursion_reproduces_error_map (p er : ℝ) (hp : 0 < p) (her : 0 < er) :
    (1 - 3 * (1 - 2 * er) / 2 * (1 - 2 * p) * (1 - (1 - 2 * p) ^ 2 / 3)) / 2 = er + (1 - 2 * er) * (3 * p ^ 2 - 2 * p ^ 3) := by
  ring

/-- For positive er ≠ 1/2, the expression 3(1 − 1/g) for the square of a nonzero limiting live probability equals (1 − 6er)/(1 − 2er). -/
theorem squared_live_limit_expression_in_gate_error (er : ℝ) (her : 0 < er) (hne : 3 * (1 - 2 * er) / 2 ≠ 0) (hne1 : 1 - 2 * er ≠ 0) :
    3 * (1 - 1 / (3 * (1 - 2 * er) / 2)) = (1 - 6 * er) / (1 - 2 * er) := by
  field_simp
  ring

/-- The output error p′ = er + (1 − 2er)p of a gate whose three inputs all come from one magnet, wrong with probability p, satisfies 1 − 2p′ = (1 − 2er)(1 − 2p). -/
theorem shared_input_gate_scales_bias (p er : ℝ) (hp : 0 < p) (her : 0 < er) :
    1 - 2 * (er + (1 - 2 * er) * p) = (1 - 2 * er) * (1 - 2 * p) := by
  ring

/-- With flip probabilities eu for unanimous and es for split inputs, the output error summed over zero to three wrong inputs, minus p, equals (1 − 2p)[eu − (1 + eu − 3es)p(1 − p)]. -/
theorem pattern_dependent_error_change_factored (p eu es : ℝ) (hp : 0 < p) (heu : 0 < eu) (hes : 0 < es) :
    eu * (1 - p) ^ 3 + 3 * es * p * (1 - p) ^ 2 + 3 * (1 - es) * p ^ 2 * (1 - p) + (1 - eu) * p ^ 3 - p = (1 - 2 * p) * (eu - (1 + eu - 3 * es) * p * (1 - p)) := by
  ring

end ErrorPropagationThroughNoisyThreeInput
